import Mathlib

/-!
# Aspect ratios of an ideal Bose gas released from a harmonic trap

Noninteracting bosons in equilibrium in a harmonic trap are released suddenly and fly freely. The symbols wa and wb are the angular trap frequencies ω₁ and ω₂ along axes 1 and 2, and tt is the flight time t; all three are positive. During flight each rms width Δᵢ grows by the factor sᵢ = √(1 + ωᵢ²t²). In the trap, the width of the thermal cloud, taken in the semiclassical limit, is proportional to 1/ωᵢ, and that of the condensate to 1/√ωᵢ. The aspect ratio Δ₂/Δ₁ is therefore A_T = (ω₁/ω₂)·s₂/s₁ for the thermal cloud and A₀ = √(ω₁/ω₂)·s₂/s₁ for the condensate. These expressions are taken as premises. The theorems are algebraic identities whose left sides are A_T² − 1 and A₀² − 1, which measure the departure from a round shape in the plane of the two axes.
-/

open Real

namespace AspectRatiosOfAnIdealBose

/-- After a flight time t, the squared aspect ratio of the thermal cloud minus one equals (ω₁² − ω₂²)/[ω₂²(1 + ω₁²t²)]. -/
theorem thermal_aspect_ratio_sq_sub_one (wa wb tt : ℝ) (hwa : 0 < wa) (hwb : 0 < wb) (htt : 0 < tt) :
    (wa / wb) ^ 2 * (1 + wb ^ 2 * tt ^ 2) / (1 + wa ^ 2 * tt ^ 2) - 1 = (wa ^ 2 - wb ^ 2) / (wb ^ 2 * (1 + wa ^ 2 * tt ^ 2)) := by
  field_simp
  ring

/-- After a flight time t, the squared aspect ratio of the condensate minus one equals (ω₁ − ω₂)(1 − ω₁ω₂t²)/[ω₂(1 + ω₁²t²)]. -/
theorem condensate_aspect_ratio_sq_sub_one (wa wb tt : ℝ) (hwa : 0 < wa) (hwb : 0 < wb) (htt : 0 < tt) :
    wa / wb * (1 + wb ^ 2 * tt ^ 2) / (1 + wa ^ 2 * tt ^ 2) - 1 = (wa - wb) * (1 - wa * wb * tt ^ 2) / (wb * (1 + wa ^ 2 * tt ^ 2)) := by
  field_simp
  ring

end AspectRatiosOfAnIdealBose
